import Mathlib

/-!
# Steady CO-release rate in a two-step site model of the SiC interface

The SiC/oxide interface has Ns equivalent, independent sites per area, each free or holding one oxidant molecule. The interface oxidant concentration C is constant. A free site binds oxidant at rate k1·C. An occupied site releases it unchanged at rate km, or converts irreversibly at rate k2, emitting one CO and becoming free. The occupied fraction θ thus obeys the balance dθ/dt = k1·C·(1−θ) − (km+k2)·θ, with t the time. With D = k1·C+km+k2, the steady occupied fraction is th = k1·C/D, and the steady CO-release rate per area is r = Ns·k1·k2·C/D.

For small or large C, k1, km or k2, r equals its leading form times 1/(1+x). Here x is parameter/crossover on the small side and crossover/parameter on the large side; the crossover is where the two leading forms intersect.
-/

open Real

namespace SteadyCoReleaseRateInA

/-- The occupied fraction θ(t) = th·(1 − exp(−D·t)) satisfies the balance of binding, release and conversion at every time t > 0. -/
theorem exponential_relaxation_solves_occupation_balance (k1 k2 km C t D th : ℝ) (hk1 : 0 < k1) (hk2 : 0 < k2) (hkm : 0 < km) (hC : 0 < C)
    (ht : 0 < t) (eD : D = k1 * C + km + k2) (eth : th = k1 * C / D) :
    deriv (fun t ↦ k1 * C / (k1 * C + km + k2) * (1 - exp ((-(k1 * C + km + k2)) * t))) t = k1 * C * (1 - th * (1 - exp ((-D) * t))) - (km + k2) * th * (1 - exp ((-D) * t)) := by
  subst eth eD
  have hder : HasDerivAt (fun t ↦ k1 * C / (k1 * C + km + k2) * (1 - exp ((-(k1 * C + km + k2)) * t))) _ t :=
    (((hasDerivAt_id' _).const_mul (-(k1 * C + km + k2))).exp.const_sub 1).const_mul (k1 * C / (k1 * C + km + k2))
  rw [hder.deriv]
  field_simp
  ring

/-- The local order of the steady rate in the oxidant concentration, C·∂ln r/∂C, equals the steady fraction of free sites, 1 − th. -/
theorem reaction_order_eq_free_site_fraction (k1 k2 km C Ns D th : ℝ) (hk1 : 0 < k1) (hk2 : 0 < k2) (hkm : 0 < km) (hC : 0 < C)
    (hNs : 0 < Ns) (eD : D = k1 * C + km + k2) (eth : th = k1 * C / D) :
    C * deriv (fun C ↦ log (Ns * k1 * k2 * C / (k1 * C + km + k2))) C = 1 - th := by
  subst eth eD
  have hder : HasDerivAt (fun C ↦ log (Ns * k1 * k2 * C / (k1 * C + km + k2))) _ C :=
    (((hasDerivAt_id' _).const_mul (Ns * k1 * k2)).fun_div ((((hasDerivAt_id' _).const_mul k1).add_const km).add_const k2) (by positivity)).log (by positivity)
  rw [hder.deriv]
  field_simp

/-- The logarithmic sensitivities of the steady rate to the binding, release and conversion constants, k1·∂ln r/∂k1, km·∂ln r/∂km and k2·∂ln r/∂k2, add up to one. -/
theorem rate_constant_sensitivities_sum_to_one (k1 k2 km C Ns : ℝ) (hk1 : 0 < k1) (hk2 : 0 < k2) (hkm : 0 < km) (hC : 0 < C)
    (hNs : 0 < Ns) :
    k1 * deriv (fun k1 ↦ log (Ns * k1 * k2 * C / (k1 * C + km + k2))) k1 + km * deriv (fun km ↦ log (Ns * k1 * k2 * C / (k1 * C + km + k2))) km + k2 * deriv (fun k2 ↦ log (Ns * k1 * k2 * C / (k1 * C + km + k2))) k2 = 1 := by
  have hder1 : HasDerivAt (fun k1 ↦ log (Ns * k1 * k2 * C / (k1 * C + km + k2))) _ k1 :=
    (((((hasDerivAt_id' _).const_mul Ns).mul_const k2).mul_const C).fun_div ((((hasDerivAt_id' _).mul_const C).add_const km).add_const k2) (by positivity)).log (by positivity)
  have hder2 : HasDerivAt (fun km ↦ log (Ns * k1 * k2 * C / (k1 * C + km + k2))) _ km :=
    ((hasDerivAt_const _ (Ns * k1 * k2 * C)).fun_div (((hasDerivAt_id' _).const_add (k1 * C)).add_const k2) (by positivity)).log (by positivity)
  have hder3 : HasDerivAt (fun k2 ↦ log (Ns * k1 * k2 * C / (k1 * C + km + k2))) _ k2 :=
    ((((hasDerivAt_id' _).const_mul (Ns * k1)).mul_const C).fun_div ((hasDerivAt_id' _).const_add (k1 * C + km)) (by positivity)).log (by positivity)
  rw [hder1.deriv, hder2.deriv, hder3.deriv]
  field_simp
  ring

/-- At km = 0, the derivative of ln r with respect to the oxidant release constant km is −1/(k1·C + k2). -/
theorem log_rate_slope_at_zero_release_constant (k1 k2 C Ns : ℝ) (hk1 : 0 < k1) (hk2 : 0 < k2) (hC : 0 < C) (hNs : 0 < Ns)
    (hne : k1 * C + 0 + k2 ≠ 0) :
    deriv (fun km ↦ log (Ns * k1 * k2 * C / (k1 * C + km + k2))) 0 = (-1) / (k1 * C + k2) := by
  have hder : HasDerivAt (fun km ↦ log (Ns * k1 * k2 * C / (k1 * C + km + k2))) _ 0 :=
    ((hasDerivAt_const _ (Ns * k1 * k2 * C)).fun_div (((hasDerivAt_id' _).const_add (k1 * C)).add_const k2) (by positivity)).log (by positivity)
  rw [hder.deriv]
  field_simp
  ring

/-- The product (1 − x)(1 + x), which is the two-term approximation 1 − x divided by the exact rate factor 1/(1 + x), equals 1 − x². -/
theorem two_term_factor_over_exact_factor_eq_one_sub_sq (x : ℝ) (hx : 0 < x) :
    (1 - x) * (1 + x) = 1 - x ^ 2 := by
  ring

/-- The inverse steady rate 1/r is a straight line in 1/C, with intercept 1/(Ns·k2) and slope (km + k2)/(Ns·k1·k2). -/
theorem inverse_rate_linear_in_inverse_concentration (k1 k2 km C Ns D r : ℝ) (hk1 : 0 < k1) (hk2 : 0 < k2) (hkm : 0 < km) (hC : 0 < C)
    (hNs : 0 < Ns) (eD : D = k1 * C + km + k2) (er : r = Ns * k1 * k2 * C / D) :
    1 / r = 1 / (Ns * k2) + (km + k2) / (Ns * k1 * k2 * C) := by
  subst er eD
  field_simp
  ring

end SteadyCoReleaseRateInA
